import Mathlib

/-!
# Separating kinetic energy and electron repulsion under uniform density scaling

An N-electron density n is scaled uniformly to n_g(r) = g³n(gr), with scale factor g > 0. T1 and V1 are the kinetic energy and electron–electron repulsion of the state minimizing their sum at density n; T2 and V2 are the same quantities for n_g. All four are taken positive. Scaling a state multiplies its kinetic energy by g² and its repulsion by g. Using each scaled minimizer as a trial state for the other density gives two variational bounds: T2 + V2 ≤ g²·T1 + g·V1 and T1 + V1 ≤ T2/g² + V2/g. Their slacks (right side minus left side) are sl1 = g²·T1 + g·V1 − T2 − V2 and sl2 = T2/g² + V2/g − T1 − V1. The theorems are algebraic identities for these slacks and do not use their signs.
-/

open Real

namespace SeparatingKineticEnergyAndElectronRepulsion

/-- In the combination sl1 + g²·sl2 of the two slacks the kinetic energies cancel, leaving (g − 1)(V2 − g·V1). -/
theorem weighted_slack_sum_isolates_repulsion (g T1 V1 T2 V2 sl1 sl2 : ℝ) (hg : 0 < g) (hT1 : 0 < T1) (hV1 : 0 < V1) (hT2 : 0 < T2)
    (hV2 : 0 < V2) (esl1 : sl1 = g ^ 2 * T1 + g * V1 - T2 - V2)
    (esl2 : sl2 = T2 / g ^ 2 + V2 / g - T1 - V1) :
    sl1 + g ^ 2 * sl2 = (g - 1) * (V2 - g * V1) := by
  subst esl2 esl1
  field_simp
  ring

/-- In the combination sl1 + g·sl2 of the two slacks the repulsion energies cancel, leaving ((g − 1)/g)(g²·T1 − T2). -/
theorem weighted_slack_sum_isolates_kinetic_energy (g T1 V1 T2 V2 sl1 sl2 : ℝ) (hg : 0 < g) (hT1 : 0 < T1) (hV1 : 0 < V1) (hT2 : 0 < T2)
    (hV2 : 0 < V2) (esl1 : sl1 = g ^ 2 * T1 + g * V1 - T2 - V2)
    (esl2 : sl2 = T2 / g ^ 2 + V2 / g - T1 - V1) :
    sl1 + g * sl2 = (g - 1) / g * (g ^ 2 * T1 - T2) := by
  subst esl2 esl1
  field_simp
  ring

end SeparatingKineticEnergyAndElectronRepulsion
